import Mathlib

/-!
# Induction time of a nitrous-catalysed silicon etch bath

Dissolved nitrous species catalyse the etching of silicon wafers and are regenerated by the reaction. In a well-mixed bath with constant wafer area, temperature and other reactants, their concentration c obeys dc/dt = (a − d)c. Here a = gkA/V, with net yield g per reaction event, rate coefficient k, wafer area A and liquid volume V, and d is the loss coefficient, an inverse time. The loading number is x = a/d. For x > 1, the induction time from c₀ to c₁ > c₀ is ln(c₁/c₀)/(a − d) = ln(c₁/c₀)/(d(x − 1)).

With a finite recirculation flow between the wafer tank and a loop, both concentrations can grow at the common rate a(1 + b) − d. This defines b, and b = 0 is the well-mixed case.
-/

open Real

namespace InductionTimeOfANitrousCatalysed

/-- At fixed loss coefficient and concentration ratio, the logarithmic derivative of the induction time with respect to the logarithm of the loading number x, taken with reversed sign, is x/(x − 1). -/
theorem neg_log_deriv_induction_time_wrt_loading (x : ℝ) (hx : 0 < x) (hne : x - 1 ≠ 0) :
    (-x) * (x - 1) * deriv (fun x ↦ 1 / (x - 1)) x = x / (x - 1) := by
  have hder : HasDerivAt (fun x ↦ 1 / (x - 1)) _ x :=
    (hasDerivAt_const _ 1).fun_div ((hasDerivAt_id' _).sub_const 1) hne
  rw [hder.deriv]
  field_simp
  ring

/-- At fixed a and concentration ratio, the logarithmic derivative of the induction time with respect to the logarithm of the loss coefficient d is 1/(a/d − 1). -/
theorem log_deriv_induction_time_wrt_loss (a d : ℝ) (ha : 0 < a) (hd : 0 < d) (hne : a - d ≠ 0) (hne1 : a / d - 1 ≠ 0) :
    d * (a - d) * deriv (fun d ↦ 1 / (a - d)) d = 1 / (a / d - 1) := by
  have hder : HasDerivAt (fun d ↦ 1 / (a - d)) _ d :=
    (hasDerivAt_const _ 1).fun_div ((hasDerivAt_id' _).const_sub a) hne
  rw [hder.deriv]
  field_simp
  ring

/-- The induction time in units of ln(c₁/c₀)/d is 1/(x − 1). It differs from the two-term expression 1/x + 1/x² by exactly 1/(x²(x − 1)). -/
theorem induction_time_expansion_remainder (x : ℝ) (hx : 0 < x) (hne : x - 1 ≠ 0) (hne1 : x ^ 2 * (x - 1) ≠ 0) :
    1 / (x - 1) - 1 / x - 1 / x ^ 2 = 1 / (x ^ 2 * (x - 1)) := by
  field_simp
  ring

/-- The ratio of the induction time with finite recirculation to the well-mixed one, at equal c₁/c₀, has the derivative −x/(x − 1) with respect to b at b = 0. -/
theorem deriv_induction_time_ratio_at_well_mixed (x : ℝ) (hx : 0 < x) (hne : x * (1 + 0) - 1 ≠ 0) (hne1 : x - 1 ≠ 0) :
    deriv (fun b ↦ (x - 1) / (x * (1 + b) - 1)) 0 = (-x) / (x - 1) := by
  have hder : HasDerivAt (fun b ↦ (x - 1) / (x * (1 + b) - 1)) _ 0 :=
    (hasDerivAt_const _ (x - 1)).fun_div ((((hasDerivAt_id' _).const_add 1).const_mul x).sub_const 1) (by positivity)
  rw [hder.deriv]
  field_simp
  ring

end InductionTimeOfANitrousCatalysed
